import Mathlib

/-!
# Peaking and bandwidth identities for a critically coupled ring modulator

A single-mode linear ring modulator, described by coupled-mode theory, is lit by a constant laser. A small resonance shift modulates the transmitted power, treated to first order. Coupling is critical: the intrinsic and bus amplitude decay rates each equal g/2, written 1/2 in units of their sum g.

dd = D/g is the detuning (D: laser minus resonance angular frequency), taken positive; AA = 1 + dd². Te is the static power transmission T, and Se = g·dT/dD its dimensionless slope. yy = (ω/g)², with ω the angular modulation frequency. M2 = |H|² is the electrical power response normalised to DC, and NN its denominator. KK = AA² + 2·AA − 4 is the peaking parameter; BB = AA² + AA − 2 enters the half-power equation through the coefficient −2·BB of yy. tt is time multiplied by g.
-/

open Real

namespace PeakingAndBandwidthIdentitiesForA

/-- With both decay rates equal to g/2, the Lorentzian power transmission reduces to Te = dd²/AA. -/
theorem transmission_at_critical_coupling (dd AA Te : ℝ) (hdd : 0 < dd) (eAA : AA = 1 + dd ^ 2) (eTe : Te = dd ^ 2 / AA) :
    1 - 4 * (1 / 2) * (1 / 2) / ((1 / 2 + 1 / 2) ^ 2 + dd ^ 2) = Te := by
  subst eTe eAA
  field_simp
  ring

/-- The denominator NN = (AA − yy)² + 4·yy of the power response equals the quadratic yy² + (4 − 2·AA)·yy + AA². -/
theorem response_denominator_expanded (dd yy AA NN : ℝ) (hdd : 0 < dd) (hyy : 0 < yy) (eAA : AA = 1 + dd ^ 2)
    (eNN : NN = (AA - yy) ^ 2 + 4 * yy) :
    NN = yy ^ 2 + (4 - 2 * AA) * yy + AA ^ 2 := by
  subst eNN eAA
  ring

/-- For nonzero NN, the normalised power response M2 = AA²·(1 + yy)/NN minus its DC value 1 equals yy·(KK − yy)/NN. -/
theorem power_response_minus_dc_value (dd yy AA KK NN M2 : ℝ) (hdd : 0 < dd) (hyy : 0 < yy) (hne : NN ≠ 0)
    (eAA : AA = 1 + dd ^ 2) (eKK : KK = AA ^ 2 + 2 * AA - 4)
    (eNN : NN = (AA - yy) ^ 2 + 4 * yy) (eM2 : M2 = AA ^ 2 * (1 + yy) / NN) :
    M2 - 1 = yy * (KK - yy) / NN := by
  subst eM2 eNN eKK eAA
  field_simp
  ring

/-- In terms of the detuning, one plus the peaking parameter KK equals dd²·(dd² + 4). -/
theorem one_add_peaking_parameter_eq (dd AA KK : ℝ) (hdd : 0 < dd) (eAA : AA = 1 + dd ^ 2) (eKK : KK = AA ^ 2 + 2 * AA - 4) :
    1 + KK = dd ^ 2 * (dd ^ 2 + 4) := by
  subst eKK eAA
  ring

/-- With both decay rates equal to g/2, the impulse response of the transmission divided by the DC slope Se = 2·dd/AA² equals AA·exp(−tt)·cos(dd·tt). -/
theorem normalised_impulse_response_at_critical_coupling (tt dd AA Se : ℝ) (htt : 0 < tt) (hdd : 0 < dd) (eAA : AA = 1 + dd ^ 2)
    (eSe : Se = 2 * dd / AA ^ 2) :
    4 * (1 / 2) / ((1 / 2 + 1 / 2) ^ 2 + dd ^ 2) * exp ((-(1 / 2 + 1 / 2)) * tt) * (dd * cos (dd * tt) + (1 / 2 - 1 / 2) * sin (dd * tt)) / Se = AA * exp (-tt) * cos (dd * tt) := by
  subst eSe eAA
  field_simp
  ring

/-- The derivative with respect to tt of the normalised step response 1 − exp(−tt)·(cos(dd·tt) − dd·sin(dd·tt)) is the normalised impulse response AA·exp(−tt)·cos(dd·tt). -/
theorem deriv_step_response_eq_impulse_response (tt dd AA : ℝ) (htt : 0 < tt) (hdd : 0 < dd) (eAA : AA = 1 + dd ^ 2) :
    deriv (fun tt ↦ 1 - exp (-tt) * (cos (dd * tt) - dd * sin (dd * tt))) tt = AA * exp (-tt) * cos (dd * tt) := by
  subst eAA
  have hder : HasDerivAt (fun tt ↦ 1 - exp (-tt) * (cos (dd * tt) - dd * sin (dd * tt))) _ tt :=
    ((hasDerivAt_id' _).fun_neg.exp.fun_mul (((hasDerivAt_id' _).const_mul dd).cos.fun_sub (((hasDerivAt_id' _).const_mul dd).sin.const_mul dd))).const_sub 1
  rw [hder.deriv]
  ring

/-- The denominator of the power response minus twice its numerator, NN − 2·AA²·(1 + yy), equals the half-power quadratic yy² − 2·BB·yy − AA². -/
theorem half_power_expression_eq_quadratic (dd yy AA BB NN : ℝ) (hdd : 0 < dd) (hyy : 0 < yy) (eAA : AA = 1 + dd ^ 2)
    (eBB : BB = AA ^ 2 + AA - 2) (eNN : NN = (AA - yy) ^ 2 + 4 * yy) :
    NN - 2 * AA ^ 2 * (1 + yy) = yy ^ 2 - 2 * BB * yy - AA ^ 2 := by
  subst eNN eBB eAA
  ring

/-- The parameter BB of the half-power quadratic factors as (AA − 1)·(AA + 2). -/
theorem half_power_parameter_factorised (dd AA BB : ℝ) (hdd : 0 < dd) (eAA : AA = 1 + dd ^ 2) (eBB : BB = AA ^ 2 + AA - 2) :
    BB = (AA - 1) * (AA + 2) := by
  subst eBB eAA
  ring

end PeakingAndBandwidthIdentitiesForA
